import Mathlib

/-!
# Two algebraic steps for the Lorentz boost and collinear velocities

An inertial frame S′ moves along the x axis of an inertial frame S with velocity v = βc, where c is the speed of light. The coordinates are related linearly: ct′ = A·ct + B·x and x′ = C·ct + D·x. Invariance of the interval and the motion of the origin of S′ give A² = 1 + β²D², B² = D² − 1 and AB = −βD². In the first theorem, bs is β and Ds is the coefficient D.

A particle moving along the same axis with velocity u′ in S′ has velocity u in S, given by the relativistic addition law u/c = (b1 + b2)/(1 + b1·b2), where b1 = v/c and b2 = u′/c. The Lorentz factor is γ = 1/√(1 − b1²).

These relations are taken as given. The theorems are algebraic identities, stated for positive bs, Ds, b1 and b2.
-/

open Real

namespace TwoAlgebraicStepsForTheLorentz

/-- The product of the expressions 1 + β²D² for A² and D² − 1 for B², minus the expression β²D⁴ for (AB)², equals D²(1 − β²) − 1. -/
theorem quartic_terms_cancel_in_boost_coefficient_condition (bs Ds : ℝ) (hbs : 0 < bs) (hDs : 0 < Ds) :
    (1 + bs ^ 2 * Ds ^ 2) * (Ds ^ 2 - 1) - bs ^ 2 * Ds ^ 4 = Ds ^ 2 * (1 - bs ^ 2) - 1 := by
  ring

/-- With u given by the relativistic addition law, the difference (u − v)/c between the velocities of the particle and of S′, both measured in S, equals b2(1 − b1²)/(1 + b1·b2), where 1 − b1² is 1/γ². -/
theorem collinear_velocity_difference_from_addition_law (b1 b2 : ℝ) (hb1 : 0 < b1) (hb2 : 0 < b2) :
    (b1 + b2) / (1 + b1 * b2) - b1 = b2 * (1 - b1 ^ 2) / (1 + b1 * b2) := by
  field_simp
  ring

end TwoAlgebraicStepsForTheLorentz
